import Mathlib

/-!
# Stresses and Sagittal Wave Coupling in a Hexagonal Crystal

A homogeneous hexagonal crystal is treated as a linear elastic continuum without piezoelectricity or dissipation. The z axis lies along the hexagonal axis. The strain components are exx, eyy, ezz, exy, exz and eyz, where a shear component such as exz is half the sum ∂u_x/∂z + ∂u_z/∂x of displacement derivatives. C11, C12, C13, C33 and C44 are the elastic constants, all taken as positive; the sixth constant, C66, is written as (C11 − C12)/2.

A plane acoustic wave travels in the xz plane, with th the angle between its wave normal and the hexagonal axis, sn = sin th and cn = cos th. Gxx, Gxz and Gzz are the elements of the symmetric matrix Γ that acts on the polarisation (p_x, p_z); its eigenvalues are the mass density times the squared phase speed.
-/

open Real

namespace StressesAndSagittalWaveCouplingIn

/-- The derivative of the elastic energy per volume with respect to the strain exx is the normal stress C11 exx + C12 eyy + C13 ezz. -/
theorem normal_stress_xx_from_elastic_energy (exx eyy ezz exy exz eyz C11 C12 C13 C33 C44 : ℝ) (hC11 : 0 < C11) (hC12 : 0 < C12)
    (hC13 : 0 < C13) (hC33 : 0 < C33) (hC44 : 0 < C44) :
    deriv (fun exx ↦ 1 / 2 * (C11 * (exx ^ 2 + eyy ^ 2) + C33 * ezz ^ 2 + 2 * C12 * exx * eyy + 2 * C13 * (exx + eyy) * ezz + 4 * C44 * (exz ^ 2 + eyz ^ 2) + 4 * ((C11 - C12) / 2) * exy ^ 2)) exx = C11 * exx + C12 * eyy + C13 * ezz := by
  have hder : HasDerivAt (fun exx ↦ 1 / 2 * (C11 * (exx ^ 2 + eyy ^ 2) + C33 * ezz ^ 2 + 2 * C12 * exx * eyy + 2 * C13 * (exx + eyy) * ezz + 4 * C44 * (exz ^ 2 + eyz ^ 2) + 4 * ((C11 - C12) / 2) * exy ^ 2)) _ exx :=
    (((((((((hasDerivAt_id' _).fun_pow 2).add_const (eyy ^ 2)).const_mul C11).add_const (C33 * ezz ^ 2)).fun_add (((hasDerivAt_id' _).const_mul (2 * C12)).mul_const eyy)).fun_add ((((hasDerivAt_id' _).add_const eyy).const_mul (2 * C13)).mul_const ezz)).add_const (4 * C44 * (exz ^ 2 + eyz ^ 2))).add_const (4 * ((C11 - C12) / 2) * exy ^ 2)).const_mul (1 / 2)
  rw [hder.deriv]
  ring

/-- Half the derivative of the elastic energy per volume with respect to the shear strain exz is the shear stress 2 C44 exz. -/
theorem shear_stress_xz_from_elastic_energy (exx eyy ezz exy exz eyz C11 C12 C13 C33 C44 : ℝ) (hC11 : 0 < C11) (hC12 : 0 < C12)
    (hC13 : 0 < C13) (hC33 : 0 < C33) (hC44 : 0 < C44) :
    deriv (fun exz ↦ 1 / 2 * (C11 * (exx ^ 2 + eyy ^ 2) + C33 * ezz ^ 2 + 2 * C12 * exx * eyy + 2 * C13 * (exx + eyy) * ezz + 4 * C44 * (exz ^ 2 + eyz ^ 2) + 4 * ((C11 - C12) / 2) * exy ^ 2)) exz / 2 = 2 * C44 * exz := by
  have hder : HasDerivAt (fun exz ↦ 1 / 2 * (C11 * (exx ^ 2 + eyy ^ 2) + C33 * ezz ^ 2 + 2 * C12 * exx * eyy + 2 * C13 * (exx + eyy) * ezz + 4 * C44 * (exz ^ 2 + eyz ^ 2) + 4 * ((C11 - C12) / 2) * exy ^ 2)) _ exz :=
    ((((((hasDerivAt_id' _).fun_pow 2).add_const (eyz ^ 2)).const_mul (4 * C44)).const_add (C11 * (exx ^ 2 + eyy ^ 2) + C33 * ezz ^ 2 + 2 * C12 * exx * eyy + 2 * C13 * (exx + eyy) * ezz)).add_const (4 * ((C11 - C12) / 2) * exy ^ 2)).const_mul (1 / 2)
  rw [hder.deriv]
  ring

/-- For the wave normal n = (sn, 0, cn) and the perpendicular unit vector m = (−cn, 0, sn), the matrix element m·Γn equals sn cn [(C33 − C13 − 2 C44) cn² − (C11 − C13 − 2 C44) sn²]. -/
theorem longitudinal_transverse_coupling_in_sagittal_plane (C11 C13 C33 C44 th cn sn Gxx Gxz Gzz : ℝ) (hC11 : 0 < C11) (hC13 : 0 < C13)
    (hC33 : 0 < C33) (hC44 : 0 < C44) (hth : 0 < th) (ecn : cn = cos th) (esn : sn = sin th)
    (eGxx : Gxx = C11 * sn ^ 2 + C44 * cn ^ 2) (eGxz : Gxz = (C13 + C44) * sn * cn)
    (eGzz : Gzz = C44 * sn ^ 2 + C33 * cn ^ 2) :
    sn * (Gxz * sn + Gzz * cn) - cn * (Gxx * sn + Gxz * cn) = sn * cn * ((C33 - C13 - 2 * C44) * cn ^ 2 - (C11 - C13 - 2 * C44) * sn ^ 2) := by
  subst eGzz eGxz eGxx esn ecn
  ring

end StressesAndSagittalWaveCouplingIn
